import Mathlib

/-!
# Multilevel trajectory splitting: mean arrivals and scatter of the scores

A Monte Carlo simulation of ion implantation estimates the fraction of the dose that stops beyond a given depth. Here an ion must pass four stages, each succeeding independently with probability ps, so this fraction is ps⁴. At each of the three intermediate levels an arriving trajectory is replaced by three copies, each with a third of its weight. A source ion and its copies form a family.

mean4 is the mean number of a family's arrivals at the fourth level. It is defined as the derivative, with respect to s at s = 1, of this number's probability generating function. That function, a nested polynomial in the auxiliary variable s, is taken as given.

y1, y2, y3 are the scores (total weights brought to the last level) of three families, and ybar is their average. q is any real number, in the application the true fraction.
-/

open Real

namespace MultilevelTrajectorySplittingMeanArrivalsAnd

/-- With four stages and three copies per intermediate level, the mean number of arrivals per source ion at the last level, defined through the generating function, is ps·(3·ps)³. -/
theorem mean_arrivals_at_fourth_level (ps mean4 : ℝ) (hps : 0 < ps)
    (emean4 : mean4 = deriv (fun s ↦ 1 - ps + ps * (1 - ps + ps * (1 - ps + ps * (1 - ps + ps * s) ^ 3) ^ 3) ^ 3) 1) :
    mean4 = ps * (3 * ps) ^ 3 := by
  subst emean4
  have hder : HasDerivAt (fun s ↦ 1 - ps + ps * (1 - ps + ps * (1 - ps + ps * (1 - ps + ps * s) ^ 3) ^ 3) ^ 3) _ 1 :=
    (((((((((((hasDerivAt_id' _).const_mul ps).const_add (1 - ps)).fun_pow 3).const_mul ps).const_add (1 - ps)).fun_pow 3).const_mul ps).const_add (1 - ps)).fun_pow 3).const_mul ps).const_add (1 - ps)
  rw [hder.deriv]
  ring

/-- With four stages and three copies per intermediate level, the mean number of arrivals at the last level times the weight 1/3³ of each arrival equals ps⁴, the probability of passing all four stages. -/
theorem weighted_mean_arrivals_eq_tail_fraction (ps mean4 : ℝ) (hps : 0 < ps)
    (emean4 : mean4 = deriv (fun s ↦ 1 - ps + ps * (1 - ps + ps * (1 - ps + ps * (1 - ps + ps * s) ^ 3) ^ 3) ^ 3) 1) :
    mean4 / 3 ^ 3 = ps ^ 4 := by
  subst emean4
  have hder : HasDerivAt (fun s ↦ 1 - ps + ps * (1 - ps + ps * (1 - ps + ps * (1 - ps + ps * s) ^ 3) ^ 3) ^ 3) _ 1 :=
    (((((((((((hasDerivAt_id' _).const_mul ps).const_add (1 - ps)).fun_pow 3).const_mul ps).const_add (1 - ps)).fun_pow 3).const_mul ps).const_add (1 - ps)).fun_pow 3).const_mul ps).const_add (1 - ps)
  rw [hder.deriv]
  ring

/-- For three family scores, the sum of squared deviations from their average ybar equals the sum of squared deviations from any value q, minus 3·(ybar − q)². -/
theorem sum_sq_deviations_of_three_scores (y1 y2 y3 q ybar : ℝ) (eybar : ybar = (y1 + y2 + y3) / 3) :
    (y1 - ybar) ^ 2 + (y2 - ybar) ^ 2 + (y3 - ybar) ^ 2 = (y1 - q) ^ 2 + (y2 - q) ^ 2 + (y3 - q) ^ 2 - 3 * (ybar - q) ^ 2 := by
  subst eybar
  ring

end MultilevelTrajectorySplittingMeanArrivalsAnd
